import Mathlib

/-!
# Slow-flow profile identities for the capture efficiency of a close-coupled showerhead

A carrier gas enters a flat gap of height H uniformly through a showerhead at speed V and flows outward, while a dilute precursor diffuses to a perfectly absorbing susceptor at rest below. The flow is steady, axisymmetric, slow and viscous (Reynolds number tending to zero), with constant density and viscosity and no slip on either plate.

In the theorems, z is the dimensionless height: the distance above the susceptor divided by H, so the showerhead lies at z = 1. The profile f0 = 3z² − 2z³ is the downward axial velocity divided by V, and g0 = z³ − z⁴/2 is its integral from 0 to z. Both polynomials are taken as hypotheses. The two algebraic identities are steps in showing that the captured fraction of precursor is below one and falls with the Péclet number VH/D, where D is the precursor diffusivity.
-/

open Real

namespace SlowFlowProfileIdentitiesForThe

/-- At scaled height z > 0, one minus the scaled downward velocity f0 = 3z² − 2z³ equals (1 − z)²(1 + 2z). -/
theorem one_sub_axial_profile_factorization (z f0 : ℝ) (hz : 0 < z) (ef0 : f0 = 3 * z ^ 2 - 2 * z ^ 3) :
    1 - f0 = (1 - z) ^ 2 * (1 + 2 * z) := by
  subst ef0
  ring

/-- At scaled height z > 0, half the product of z and the scaled downward velocity f0, minus the integrated profile g0 = z³ − z⁴/2, equals z³(1 − z)/2. -/
theorem half_height_times_profile_sub_integrated_profile_factorization (z f0 g0 : ℝ) (hz : 0 < z) (ef0 : f0 = 3 * z ^ 2 - 2 * z ^ 3)
    (eg0 : g0 = z ^ 3 - z ^ 4 / 2) :
    z * f0 / 2 - g0 = z ^ 3 * (1 - z) / 2 := by
  subst eg0 ef0
  ring

end SlowFlowProfileIdentitiesForThe
